import Mathlib

/-!
# Green's function of the infinite tight-binding chain: algebraic and calculus steps

An electron moves on an infinite chain with lattice spacing d, one orthonormal orbital per site, zero site energy and nearest-neighbour matrix element +u, with u > 0. A Bloch wave of wave number q has energy 2u·cos(qd), so the band is [−2u, 2u].

At an energy z off the band, the Green's function gₙ = ⟨n|(z − H)⁻¹|0⟩ of the Hamiltonian H obeys z·gₙ − u(gₙ₊₁ + gₙ₋₁) = δₙ₀. Its decaying solution is gₙ = g₀·x^|n|, where the amplitude ratio per site x satisfies z = u(x + 1/x) and |x| < 1. The equation at the source becomes (z − 2ux)·g₀ = 1. The theorems take x real and positive.

At an energy E inside the band, the density of states per site and spin direction is 1/(π√(4u² − E²)), and w = 2u − |E| is the distance from the nearer band edge.
-/

open Real

namespace GreenSFunctionOfTheInfinite

/-- With z = u(x + 1/x), the value g₀ = 1/(u(1/x − x)) satisfies the source equation (z − 2ux)·g₀ = 1, provided its denominator is nonzero. -/
theorem source_equation_satisfied (x u : ℝ) (hx : 0 < x) (hu : 0 < u) (hne : u * (1 / x - x) ≠ 0) :
    (u * (x + 1 / x) - 2 * u * x) / (u * (1 / x - x)) = 1 := by
  grind

/-- With z = u(x + 1/x), the square of u(1/x − x), the denominator of g₀, equals z² − 4u². -/
theorem green_denominator_squared (x u : ℝ) (hx : 0 < x) (hu : 0 < u) :
    (u * (1 / x - x)) ^ 2 = (u * (x + 1 / x)) ^ 2 - 4 * u ^ 2 := by
  field_simp
  ring

/-- The derivative of the band energy 2u·cos(qd) with respect to the wave number q is −2ud·sin(qd). -/
theorem band_energy_derivative_in_wave_number (u d q : ℝ) (hu : 0 < u) (hd : 0 < d) :
    deriv (fun q ↦ 2 * u * cos (q * d)) q = (-2) * u * d * sin (q * d) := by
  have hder : HasDerivAt (fun q ↦ 2 * u * cos (q * d)) _ q :=
    ((hasDerivAt_id' _).mul_const d).cos.const_mul (2 * u)
  rw [hder.deriv]
  ring

/-- For |E| = 2u − w, the expression 4u² − E² under the square root in the density of states equals w(4u − w). -/
theorem density_of_states_radicand_factorization (u w : ℝ) (hu : 0 < u) (hw : 0 < w) :
    4 * u ^ 2 - (2 * u - w) ^ 2 = w * (4 * u - w) := by
  ring

end GreenSFunctionOfTheInfinite
